import Mathlib

/-!
# Elastic energy and mixing curvature of a coherent III–V alloy film

A thin, uniform film of a cubic III–V alloy with two kinds of cation lies coherently on a rigid (001) substrate. It is linearly elastic and its top surface is stress-free. c11 and c12 are its elastic constants C₁₁ and C₁₂, and ep is the equal in-plane strain along [100] and [010], positive in tension.

x is the fraction of cation sites held by one of the two cations, and xs is its value at which the unstrained alloy matches the substrate. v is the volume per mole of formula units, ym = c11 + c12 − 2·c12²/c11, and et is the derivative of the alloy's lattice parameter with respect to x, divided by the substrate's lattice parameter. v, ym and et are taken as constant.

The unstrained alloy is a regular solution with molar free energy rt·[x ln x + (1 − x) ln(1 − x)] + om·x(1 − x), where rt is the gas constant times temperature and om the interaction parameter.
-/

open Real

namespace ElasticEnergyAndMixingCurvatureOf

/-- With the normal strain −2·c12·ep/c11 of a stress-free surface, the elastic energy density of the film equals (c11 + c12 − 2·c12²/c11)·ep². -/
theorem energy_density_with_stress_free_surface (c11 c12 ep : ℝ) (hc11 : 0 < c11) (hc12 : 0 < c12) (hep : 0 < ep) :
    c11 * (2 * ep ^ 2 + ((-2) * c12 * ep / c11) ^ 2) / 2 + c12 * (ep ^ 2 + 2 * ep * ((-2) * c12 * ep / c11)) = (c11 + c12 - 2 * c12 ^ 2 / c11) * ep ^ 2 := by
  field_simp
  ring

/-- The derivative of the molar elastic energy v·ym·et²·(x − xs)² with respect to the composition x is 2·v·ym·et²·(x − xs). -/
theorem deriv_molar_elastic_energy (x xs v ym et : ℝ) (hx : 0 < x) (hxs : 0 < xs) (hv : 0 < v) (hym : 0 < ym) (het : 0 < et) :
    deriv (fun x ↦ v * ym * et ^ 2 * (x - xs) ^ 2) x = 2 * v * ym * et ^ 2 * (x - xs) := by
  have hder : HasDerivAt (fun x ↦ v * ym * et ^ 2 * (x - xs) ^ 2) _ x :=
    (((hasDerivAt_id' _).sub_const xs).fun_pow 2).const_mul (v * ym * et ^ 2)
  rw [hder.deriv]
  ring

/-- At x = 1/2, the regular-solution curvature rt/(x(1 − x)) − 2·om equals 4·rt − 2·om. -/
theorem regular_solution_curvature_at_half (rt om : ℝ) (hrt : 0 < rt) (hom : 0 < om) :
    rt / (1 / 2 * (1 - 1 / 2)) - 2 * om = 4 * rt - 2 * om := by
  ring

end ElasticEnergyAndMixingCurvatureOf
